import Mathlib

/-!
# Combining lot, wafer and position variation into one clustering parameter

Defect counts on dies are Poisson with die mean λZ. Here λ is the pooled mean count and Z = X₁X₂X₃ is a product of independent lot, wafer and position factors with mean 1 and variances c₁, c₂, c₃. The clustering parameter α, defined by the pooled count variance λ + λ²/α, then obeys 1 + 1/α = (1+c₁)(1+c₂)(1+c₃). For gamma-distributed factors, Z has third moment M₃ = (1+1/α)(1+2c₁)(1+2c₂)(1+2c₃). The single gamma factor behind the negative binomial with the same count mean and variance has third moment M₃* = (1+1/α)(1+2/α). These relations are taken as given, and the theorems prove algebraic steps.

The positive reals x, y, z stand for the variances c₁, c₂, c₃, except in die_mean_deviation_telescopes, where they are values of the factors X₁, X₂, X₃.
-/

open Real

namespace CombiningLotWaferAndPositionVariation

/-- The expression (1+c₁)(1+c₂)(1+c₃) − 1 for 1/α equals the sum of the three variances, plus their pairwise products, plus their triple product. -/
theorem inverse_clustering_parameter_expansion (x y z : ℝ) (hx : 0 < x) (hy : 0 < y) (hz : 0 < z) :
    (1 + x) * (1 + y) * (1 + z) - 1 = x + y + z + (x * y + x * z + y * z) + x * y * z := by
  ring

/-- With x, y, z the lot, wafer and position factors, the departures of the lot mean from the overall mean, of the wafer mean from the lot mean, and of the die mean from the wafer mean, all in units of λ, add up to Z − 1. -/
theorem die_mean_deviation_telescopes (x y z : ℝ) (hx : 0 < x) (hy : 0 < y) (hz : 0 < z) :
    x - 1 + x * (y - 1) + x * y * (z - 1) = x * y * z - 1 := by
  ring

/-- The lot component c₁, the wafer component (1+c₁)c₂ and the position component (1+c₁)(1+c₂)c₃ add up to (1+c₁)(1+c₂)(1+c₃) − 1, the expression for 1/α. -/
theorem variance_components_sum_to_inverse_clustering_parameter (x y z : ℝ) (hx : 0 < x) (hy : 0 < y) (hz : 0 < z) :
    x + (1 + x) * y + (1 + x) * (1 + y) * z = (1 + x) * (1 + y) * (1 + z) - 1 := by
  ring

/-- The product (1+2c₁)(1+2c₂)(1+2c₃), which is M₃/(1+1/α) for gamma-distributed factors, equals 1 + 2(c₁+c₂+c₃) + 4(c₁c₂+c₁c₃+c₂c₃) + 8c₁c₂c₃. -/
theorem gamma_third_moment_factor_expansion (x y z : ℝ) (hx : 0 < x) (hy : 0 < y) (hz : 0 < z) :
    (1 + 2 * x) * (1 + 2 * y) * (1 + 2 * z) = 1 + 2 * (x + y + z) + 4 * (x * y + x * z + y * z) + 8 * x * y * z := by
  ring

/-- With 1/α = (1+c₁)(1+c₂)(1+c₃) − 1, the difference (1+2c₁)(1+2c₂)(1+2c₃) − (1+2/α) equals 2(c₁c₂+c₁c₃+c₂c₃) + 6c₁c₂c₃. For gamma-distributed factors this difference is (M₃ − M₃*)/(1+1/α). -/
theorem scaled_third_moment_gap_eq_cross_terms (x y z : ℝ) (hx : 0 < x) (hy : 0 < y) (hz : 0 < z) :
    (1 + 2 * x) * (1 + 2 * y) * (1 + 2 * z) - (1 + 2 * ((1 + x) * (1 + y) * (1 + z) - 1)) = 2 * (x * y + x * z + y * z) + 6 * x * y * z := by
  ring

end CombiningLotWaferAndPositionVariation
